import Mathlib

/-!
# Collisions in an Electron Gas

In a three-dimensional electron gas in thermal equilibrium at temperature T, an electron strikes another and hands energy over to it. The struck electron has the energy a before the collision and a + w after it, where a is measured from the chemical potential and both a and the transferred energy w are in units of kT. The Fermi occupation at a is 1/(exp a + 1), and the Bose function of w is 1/(exp w − 1).

The interaction is statically screened and proportional to 1/(q² + s²), with q the transferred wave number and s the Thomas–Fermi screening wave number. X = 2k_F/s, where k_F is the Fermi wave number. The integral of 1/(q² + s²)² over q from 0 to 2k_F is π/(4s³) times the range factor (2/π)(arctan X + X/(1 + X²)).
-/

open Real

namespace CollisionsInAnElectronGas

/-- For w > 0, the Fermi occupation at a times the vacancy at a + w equals the difference of the occupations at a and a + w, multiplied by one plus the Bose function of w. -/
theorem fermi_occupation_mul_vacancy_eq_difference_mul_one_add_bose (w a : ℝ) (hw : 0 < w) (hne : exp w - 1 ≠ 0) :
    1 / (exp a + 1) * (1 - 1 / (exp (a + w) + 1)) = (1 / (exp a + 1) - 1 / (exp (a + w) + 1)) * (1 + 1 / (exp w - 1)) := by
  simp only [Real.exp_add, Real.exp_sub, Real.exp_neg]
  field_simp
  ring

/-- For X > 0, the derivative of the range factor (2/π)(arctan X + X/(1 + X²)) with respect to X is (4/π)/(1 + X²)². -/
theorem deriv_screened_interaction_range_factor (X : ℝ) (hX : 0 < X) :
    deriv (fun X ↦ 2 / π * (arctan X + X / (1 + X ^ 2))) X = 4 / π / (1 + X ^ 2) ^ 2 := by
  have hder : HasDerivAt (fun X ↦ 2 / π * (arctan X + X / (1 + X ^ 2))) _ X :=
    ((hasDerivAt_id' _).arctan.fun_add ((hasDerivAt_id' _).fun_div (((hasDerivAt_id' _).fun_pow 2).const_add 1) (by positivity))).const_mul (2 / π)
  rw [hder.deriv]
  field_simp
  ring

end CollisionsInAnElectronGas
